import Mathlib

/-!
# Geometry of a coated spherical cap on a hemispherical-grain electrode

A flat capacitor electrode carries equal spherical caps on a triangular lattice, each centred in a hexagonal cell. Each cap has base radius av and height hv, so its sphere has radius R = (av² + hv²)/(2·hv). A conformal dielectric film covers the electrode. The surface at distance sv from the electrode consists of spheres of radius R + sv, cut by the base plane raised by sv. These offset caps keep the height hv, so the raised plane lies at distance R + sv − hv from a sphere's centre. When the original caps touch, the lattice pitch is 2·av and the cell corners lie at distance 2·av/√3 from the cell centre. The lengths av, hv and sv are positive. The theorems are algebraic identities for this geometry.
-/

open Real

namespace GeometryOfACoatedSphericalCap

/-- The squared base radius of the offset cap, given by Pythagoras as (R + sv)² − (R + sv − hv)², equals av² + 2·hv·sv. -/
theorem offset_cap_base_radius_sq (av hv sv : ℝ) (hav : 0 < av) (hhv : 0 < hv) (hsv : 0 < sv) :
    ((av ^ 2 + hv ^ 2) / (2 * hv) + sv) ^ 2 - ((av ^ 2 + hv ^ 2) / (2 * hv) + sv - hv) ^ 2 = av ^ 2 + 2 * hv * sv := by
  field_simp
  ring

/-- The curved area 2π(R + sv)·hv of an offset cap not trimmed by the cell walls exceeds the area π(av² + 2·hv·sv) of its base disc by π·hv², whatever the offset sv. -/
theorem untrimmed_cap_excess_area_independent_of_offset (av hv sv : ℝ) (hav : 0 < av) (hhv : 0 < hv) (hsv : 0 < sv) :
    2 * π * ((av ^ 2 + hv ^ 2) / (2 * hv) + sv) * hv - π * (av ^ 2 + 2 * hv * sv) = π * hv ^ 2 := by
  field_simp
  ring

/-- At the offset av²/(6·hv), the squared base radius of the offset cap equals (2·av/√3)², the squared distance from the centre to a corner of the cell when the original caps touch. -/
theorem offset_cap_base_reaches_cell_corner (av hv : ℝ) (hav : 0 < av) (hhv : 0 < hv) :
    av ^ 2 + 2 * hv * (av ^ 2 / (6 * hv)) = (2 * av / √3) ^ 2 := by
  field_simp
  rw [Real.sq_sqrt (by positivity)]
  ring

end GeometryOfACoatedSphericalCap
